import Mathlib

/-!
# Steady etch and residual fluoride in SF₄/trimethylaluminium etching of Al₂O₃

Al₂O₃ is etched in cycles. SF₄ grows a fluoride layer by quasi-steady diffusion, raising its squared thickness by q, which is proportional to SF₄ time and pressure. Trimethylaluminium then removes fluoride up to a thickness cap r. Below the cap (q < r²) the steady cycle removes √q. Above it (q > r²) it removes r and leaves a residual fluoride thickness (q − r²)/(2r). The oxide etch is proportional to the thickness removed.

In theorems without temperature, qs is q and rs is r. In those with temperature Ts, they are constant prefactors of the assumed laws q = qs·exp(−Ea/(ks·Ts)) and r = rs·exp(−Eb/(ks·Ts)), with Boltzmann's constant ks and activation energies Ea and Eb. A trench floor receives the fraction fs of the SF₄ pressure at the top, so it has fs·qs instead of qs, with the same cap.
-/

open Real

namespace SteadyEtchAndResidualFluorideIn

/-- At fixed q ≠ r², the expression y = (q − r²)/(2r), which is the steady residual thickness above the cap, satisfies (r/y)·∂y/∂r = −(q + r²)/(q − r²). -/
theorem residual_log_sensitivity_to_cap (qs rs : ℝ) (hqs : 0 < qs) (hrs : 0 < rs) (hne : (qs - rs ^ 2) / (2 * rs) ≠ 0)
    (hne1 : qs - rs ^ 2 ≠ 0) :
    rs * deriv (fun rs ↦ (qs - rs ^ 2) / (2 * rs)) rs / ((qs - rs ^ 2) / (2 * rs)) = (-(qs + rs ^ 2)) / (qs - rs ^ 2) := by
  have hder : HasDerivAt (fun rs ↦ (qs - rs ^ 2) / (2 * rs)) _ rs :=
    (((hasDerivAt_id' _).fun_pow 2).const_sub qs).fun_div ((hasDerivAt_id' _).const_mul 2) (by positivity)
  rw [hder.deriv]
  field_simp
  ring

/-- The thickness √q removed per steady cycle below the cap has the apparent activation energy ks·Ts²·∂(ln √q)/∂Ts = Ea/2. -/
theorem apparent_activation_energy_below_cap (qs Ts ks Ea : ℝ) (hqs : 0 < qs) (hTs : 0 < Ts) (hks : 0 < ks) (hEa : 0 < Ea) :
    ks * Ts ^ 2 * deriv (fun Ts ↦ log (√(qs * exp ((-Ea) / (ks * Ts))))) Ts = Ea / 2 := by
  have hder : HasDerivAt (fun Ts ↦ log (√(qs * exp ((-Ea) / (ks * Ts))))) _ Ts :=
    ((((hasDerivAt_const _ (-Ea)).fun_div ((hasDerivAt_id' _).const_mul ks) (by positivity)).exp.const_mul qs).sqrt (by positivity)).log (by positivity)
  rw [hder.deriv]
  field_simp
  rw [Real.sq_sqrt (by positivity)]
  ring

/-- The thickness r removed per steady cycle above the cap has the apparent activation energy ks·Ts²·∂(ln r)/∂Ts = Eb. -/
theorem apparent_activation_energy_above_cap (rs Ts ks Eb : ℝ) (hrs : 0 < rs) (hTs : 0 < Ts) (hks : 0 < ks) (hEb : 0 < Eb) :
    ks * Ts ^ 2 * deriv (fun Ts ↦ log (rs * exp ((-Eb) / (ks * Ts)))) Ts = Eb := by
  have hder : HasDerivAt (fun Ts ↦ log (rs * exp ((-Eb) / (ks * Ts)))) _ Ts :=
    (((hasDerivAt_const _ (-Eb)).fun_div ((hasDerivAt_id' _).const_mul ks) (by positivity)).exp.const_mul rs).log (by positivity)
  rw [hder.deriv]
  field_simp
  ring

/-- When q and r follow their Arrhenius laws, the expression y = (q − r²)/(2r) for the steady residual above the cap satisfies ks·Ts²·∂y/∂Ts = (r/2)·[(Ea − Eb)·q/r² − Eb]. -/
theorem residual_temperature_derivative (qs rs Ts ks Ea Eb : ℝ) (hqs : 0 < qs) (hrs : 0 < rs) (hTs : 0 < Ts) (hks : 0 < ks)
    (hEa : 0 < Ea) (hEb : 0 < Eb) :
    ks * Ts ^ 2 * deriv (fun Ts ↦ (qs * exp ((-Ea) / (ks * Ts)) - (rs * exp ((-Eb) / (ks * Ts))) ^ 2) / (2 * rs * exp ((-Eb) / (ks * Ts)))) Ts = rs * exp ((-Eb) / (ks * Ts)) / 2 * ((Ea - Eb) * qs * exp ((-Ea) / (ks * Ts)) / (rs * exp ((-Eb) / (ks * Ts))) ^ 2 - Eb) := by
  have hder : HasDerivAt (fun Ts ↦ (qs * exp ((-Ea) / (ks * Ts)) - (rs * exp ((-Eb) / (ks * Ts))) ^ 2) / (2 * rs * exp ((-Eb) / (ks * Ts)))) _ Ts :=
    ((((hasDerivAt_const _ (-Ea)).fun_div ((hasDerivAt_id' _).const_mul ks) (by positivity)).exp.const_mul qs).fun_sub ((((hasDerivAt_const _ (-Eb)).fun_div ((hasDerivAt_id' _).const_mul ks) (by positivity)).exp.const_mul rs).fun_pow 2)).fun_div (((hasDerivAt_const _ (-Eb)).fun_div ((hasDerivAt_id' _).const_mul ks) (by positivity)).exp.const_mul (2 * rs)) (by positivity)
  rw [hder.deriv]
  field_simp
  ring

/-- With the above-cap expression used for both surfaces, the steady residual at the top of a trench minus that on its floor equals (1 − fs)·q/(2r). -/
theorem residual_difference_between_trench_top_and_floor (qs rs fs : ℝ) (hqs : 0 < qs) (hrs : 0 < rs) (hfs : 0 < fs) :
    (qs - rs ^ 2) / (2 * rs) - (fs * qs - rs ^ 2) / (2 * rs) = (1 - fs) * qs / (2 * rs) := by
  ring

/-- At q = r²/fs, where the trench floor just reaches the cap, the top-minus-floor residual difference (1 − fs)·q/(2r) equals (1 − fs)·r/(2·fs). -/
theorem residual_difference_when_floor_just_reaches_cap (rs fs : ℝ) (hrs : 0 < rs) (hfs : 0 < fs) :
    (1 - fs) * (rs ^ 2 / fs) / (2 * rs) = (1 - fs) * rs / (2 * fs) := by
  field_simp

end SteadyEtchAndResidualFluorideIn
